import Mathlib

/-!
# Electron energy loss and minimum voltage in a sputtering diode

In a self-sustained dc sputtering diode, secondary electrons from the cathode cross a thin, collisionless sheath and enter the gas with energy Ea. The part Er of this energy is unavailable for ionization. The energy above Er is taken to fall along the path s at a rate proportional to itself, with the coefficient ka = nσ, where n is the gas density and σ a constant energy-loss cross-section.

For a total path length L to the anode, x = nσL is the collision parameter, and the fraction 1 − exp(−x) of the available energy goes to the gas. The minimum voltage, less the residual voltage Er/e (e is the elementary charge), is then proportional to 1/(1 − exp(−x)), with a prefactor taken as independent of x.
-/

open Real

namespace ElectronEnergyLossAndMinimumVoltage

/-- The electron energy E(s) = Er + (Ea − Er) exp(−ka s) satisfies the stopping law dE/ds = −ka (E − Er). -/
theorem electron_energy_satisfies_stopping_law (s ka Ea Er : ℝ) (hs : 0 < s) (hka : 0 < ka) (hEa : 0 < Ea) (hEr : 0 < Er) :
    deriv (fun s ↦ Er + (Ea - Er) * exp ((-ka) * s)) s = (-ka) * (Er + (Ea - Er) * exp ((-ka) * s) - Er) := by
  have hder : HasDerivAt (fun s ↦ Er + (Ea - Er) * exp ((-ka) * s)) _ s :=
    (((hasDerivAt_id' _).const_mul (-ka)).exp.const_mul (Ea - Er)).const_add Er
  rw [hder.deriv]
  ring

/-- The factor 1/(1 − exp(−x)), to which the minimum voltage above the residual is proportional, has the local exponent −x/(exp(x) − 1) in the collision parameter x. The local exponent is x times the derivative of the factor's logarithm with respect to x. -/
theorem local_exponent_of_voltage_above_residual (x : ℝ) (hx : 0 < x) (hne : 1 - exp (-x) ≠ 0) (hne1 : exp x - 1 ≠ 0) :
    x * deriv (fun x ↦ log (1 / (1 - exp (-x)))) x = (-x) / (exp x - 1) := by
  have hder : HasDerivAt (fun x ↦ log (1 / (1 - exp (-x)))) _ x :=
    ((hasDerivAt_const _ 1).fun_div ((hasDerivAt_id' _).fun_neg.exp.const_sub 1) hne).log (by positivity)
  rw [hder.deriv]
  simp only [Real.exp_add, Real.exp_sub, Real.exp_neg]
  field_simp
  ring

end ElectronEnergyLossAndMinimumVoltage
